import Mathlib

/-!
# Stresses in a heated, axially clamped copper via

A cylindrical copper via of radius a is bonded along its side to an infinite surrounding body and heated uniformly, with no axial displacement. Both materials are linear elastic and isotropic, with the same shear modulus G, Poisson ratio nu and Lamé constant lam = 2·G·nu/(1 − 2·nu). The thermal misfit strain ep is the via's expansion coefficient minus that of the surroundings, times the temperature rise. G, ep and nu are taken positive, with nu ≠ 1/2 and nu ≠ 1.

Displacements are counted after subtracting the free thermal expansion of the surroundings. At distance r from the axis, the radial displacement is A1·r inside the via and A1·a²/r outside. Hooke's law then gives the stress expressions in the theorems. The symbol p1 denotes the axial pressure in the via, that is, minus its axial stress.
-/

open Real

namespace StressesInAHeatedAxiallyClamped

/-- For A1 = (1 + nu)·ep/(2·(1 − nu)), the radial stress inside the via, lam·(2·A1 − 3·ep) + 2·G·(A1 − ep), equals the radial stress −2·G·A1 just outside its wall. -/
theorem radial_stress_continuous_at_via_wall (G ep nu A1 lam : ℝ) (hG : 0 < G) (hep : 0 < ep) (hnu : 0 < nu) (hne : 2 * (1 - nu) ≠ 0)
    (hne1 : 1 - 2 * nu ≠ 0) (eA1 : A1 = (1 + nu) * ep / (2 * (1 - nu)))
    (elam : lam = 2 * G * nu / (1 - 2 * nu)) :
    lam * (2 * A1 - 3 * ep) + 2 * G * (A1 - ep) = (-2) * G * A1 := by
  subst elam eA1
  grind

/-- For A1 = (1 + nu)·ep/(2·(1 − nu)), the axial stress inside the via, lam·(2·A1 − 3·ep) − 2·G·ep, equals −p1 with p1 = 2·G·(1 + nu)·ep/(1 − nu). -/
theorem axial_stress_in_clamped_via (G ep nu A1 lam p1 : ℝ) (hG : 0 < G) (hep : 0 < ep) (hnu : 0 < nu)
    (hne : 2 * (1 - nu) ≠ 0) (hne1 : 1 - 2 * nu ≠ 0) (hne2 : 1 - nu ≠ 0)
    (eA1 : A1 = (1 + nu) * ep / (2 * (1 - nu))) (elam : lam = 2 * G * nu / (1 - 2 * nu))
    (ep1 : p1 = 2 * G * (1 + nu) * ep / (1 - nu)) :
    lam * (2 * A1 - 3 * ep) - 2 * G * ep = -p1 := by
  subst ep1 elam eA1
  field_simp
  ring

end StressesInAHeatedAxiallyClamped
